import Mathlib

/-!
# Capillary migration of a flat void in a wedge-shaped liquid layer

A flat circular gas void of radius Rv and fixed volume spans a liquid-filled wedge between resting walls. The gap is hh at its centre and has small slope al. The liquid has viscosity mu, surface tension gam, contact angle th on both walls and far-field pressure pinf. Polar coordinates r, ph are centred on the void, ph = 0 pointing to the thick side.

Premises: lubrication flow without slip, inertia, gravity, hysteresis or residual film; pressures to first order in al·Rv/hh. At local gap h, the rim's liquid pressure minus the gas pressure is −2·gam·cos(th)/h. Outside, the pressure is the dipole pinf + Gr·Rv²·cos(ph)/r, with Gr = 2·gam·al·cos(th)/hh². The gap-averaged velocity is −hh²/(12·mu) times the pressure gradient; uph is its azimuthal component. The void's migration velocity Uc = gam·al·cos(th)/(6·mu), driving force Fc and displacement x count positive toward the thick side.
-/

open Real

namespace CapillaryMigrationOfAFlatVoid

/-- On the rim, where the gap is hh + al·Rv·cos(ph), the term of first order in the slope al of the capillary pressure difference (liquid minus gas) is Gr·Rv·cos(ph). -/
theorem rim_capillary_pressure_first_order_term (gam hh Rv al th ph Gr : ℝ) (hgam : 0 < gam) (hhh : 0 < hh) (hRv : 0 < Rv) (hal : 0 < al)
    (hth : 0 < th) (hne : hh + 0 * Rv * cos ph ≠ 0)
    (eGr : Gr = 2 * gam * al * cos th / hh ^ 2) :
    al * deriv (fun al ↦ (-2) * gam * cos th / (hh + al * Rv * cos ph)) 0 = Gr * Rv * cos ph := by
  subst eGr
  have hder : HasDerivAt (fun al ↦ (-2) * gam * cos th / (hh + al * Rv * cos ph)) _ 0 :=
    (hasDerivAt_const _ ((-2) * gam * cos th)).fun_div ((((hasDerivAt_id' _).mul_const Rv).mul_const (cos ph)).const_add hh) (by positivity)
  rw [hder.deriv]
  ring

/-- On the rim r = Rv, the dipole pressure equals pinf + Gr·Rv·cos(ph). -/
theorem dipole_pressure_on_rim (gam hh Rv al pinf th ph Gr : ℝ) (hgam : 0 < gam) (hhh : 0 < hh) (hRv : 0 < Rv)
    (hal : 0 < al) (hpinf : 0 < pinf) (hth : 0 < th)
    (eGr : Gr = 2 * gam * al * cos th / hh ^ 2) :
    pinf + 2 * gam * al * cos th / hh ^ 2 * Rv ^ 2 * cos ph / Rv = pinf + Gr * Rv * cos ph := by
  subst eGr
  field_simp

/-- The gap-averaged radial velocity driven by the dipole pressure is Uc·cos(ph) on the rim, with Uc = gam·al·cos(th)/(6·mu). -/
theorem radial_velocity_on_rim (gam mu hh Rv al pinf th ph Uc : ℝ) (hgam : 0 < gam) (hmu : 0 < mu) (hhh : 0 < hh)
    (hRv : 0 < Rv) (hal : 0 < al) (hpinf : 0 < pinf) (hth : 0 < th)
    (eUc : Uc = gam * al * cos th / (6 * mu)) :
    (-hh ^ 2) / (12 * mu) * deriv (fun r ↦ pinf + 2 * gam * al * cos th / hh ^ 2 * Rv ^ 2 * cos ph / r) Rv = Uc * cos ph := by
  subst eUc
  have hder : HasDerivAt (fun r ↦ pinf + 2 * gam * al * cos th / hh ^ 2 * Rv ^ 2 * cos ph / r) _ Rv :=
    ((hasDerivAt_const _ (2 * gam * al * cos th / hh ^ 2 * Rv ^ 2 * cos ph)).fun_div (hasDerivAt_id' _) (by positivity)).const_add pinf
  rw [hder.deriv]
  field_simp
  ring

/-- The gap-averaged azimuthal velocity driven by the dipole pressure is Uc·Rv²·sin(ph)/r² at distance r from the centre of the void. -/
theorem azimuthal_velocity_of_dipole_flow (gam mu hh Rv al r pinf th ph Uc uph : ℝ) (hgam : 0 < gam) (hmu : 0 < mu) (hhh : 0 < hh)
    (hRv : 0 < Rv) (hal : 0 < al) (hr : 0 < r) (hpinf : 0 < pinf) (hth : 0 < th)
    (eUc : Uc = gam * al * cos th / (6 * mu))
    (euph : uph = (-hh ^ 2) / (12 * mu) * deriv (fun ph ↦ pinf + 2 * gam * al * cos th / hh ^ 2 * Rv ^ 2 * cos ph / r) ph / r) :
    uph = Uc * Rv ^ 2 * sin ph / r ^ 2 := by
  subst euph eUc
  have hder : HasDerivAt (fun ph ↦ pinf + 2 * gam * al * cos th / hh ^ 2 * Rv ^ 2 * cos ph / r) _ ph :=
    (((hasDerivAt_id' _).cos.const_mul (2 * gam * al * cos th / hh ^ 2 * Rv ^ 2)).div_const r).const_add pinf
  rw [hder.deriv]
  field_simp
  ring

/-- For the surface energy 2·gam·V·cos(th)/(hh + al·x) at fixed void volume V = π·Rv²·hh, minus the derivative with respect to the displacement x at x = 0 is the force Fc = 2π·gam·al·Rv²·cos(th)/hh. -/
theorem driving_force_from_surface_energy (gam hh Rv al th Fc : ℝ) (hgam : 0 < gam) (hhh : 0 < hh) (hRv : 0 < Rv) (hal : 0 < al)
    (hth : 0 < th) (hne : hh + al * 0 ≠ 0)
    (eFc : Fc = 2 * π * gam * al * Rv ^ 2 * cos th / hh) :
    -deriv (fun x ↦ 2 * gam * (π * Rv ^ 2 * hh) * cos th / (hh + al * x)) 0 = Fc := by
  subst eFc
  have hder : HasDerivAt (fun x ↦ 2 * gam * (π * Rv ^ 2 * hh) * cos th / (hh + al * x)) _ 0 :=
    (hasDerivAt_const _ (2 * gam * (π * Rv ^ 2 * hh) * cos th)).fun_div (((hasDerivAt_id' _).const_mul al).const_add hh) (by positivity)
  rw [hder.deriv]
  field_simp
  ring

end CapillaryMigrationOfAFlatVoid
